import Mathlib

/-!
# Gauge propagator of a spinon Fermi surface: coefficients, screening and damping scale

Two species of fermionic spinons fill a two-dimensional parabolic band at zero temperature and couple with unit charge to an emergent U(1) gauge field, treated at Gaussian order in Coulomb gauge (ħ = 1). Here mass is the spinon mass, y the chemical potential, k the Fermi wave number √(2·mass·y), q the field's wave number and nu its imaginary frequency, all positive. The density is n = k²/(2π), the Fermi velocity v = k/mass.

Taken as given: for q ≪ k and nu ≪ v·q, the transverse kernel (inverse propagator) is (n/mass)(2η²/3 + 2s), with η = q/(2k) and s = nu/(v·q). Its analytic continuation yields an overdamped mode with decay rate q³/(12·mass·k). The static temporal kernel is mass/π for q < 2k. The field has no bare action, except where an electric term q²/gc², with coupling gc > 0, is added.
-/

open Real

namespace GaugePropagatorOfASpinonFermi

/-- The derivative of the spinon density (√(2·mass·y))²/(2π) with respect to the chemical potential y, which is the density of states summed over spin, equals mass/π. -/
theorem density_of_states_eq_mass_div_pi (mass y : ℝ) (hmass : 0 < mass) (hy : 0 < y) :
    deriv (fun y ↦ (√(2 * mass * y)) ^ 2 / (2 * π)) y = mass / π := by
  have hder : HasDerivAt (fun y ↦ (√(2 * mass * y)) ^ 2 / (2 * π)) _ y :=
    ((((hasDerivAt_id' _).const_mul (2 * mass)).sqrt (by positivity)).fun_pow 2).div_const (2 * π)
  rw [hder.deriv]
  field_simp
  ring

/-- The leading transverse kernel (n/mass)(2η²/3 + 2s) equals the sum of the Landau damping term k·nu/(π·q) and the Landau diamagnetism term q²/(12π·mass). -/
theorem leading_transverse_kernel_eq_damping_plus_diamagnetic_term (k q mass nu : ℝ) (hk : 0 < k) (hq : 0 < q) (hmass : 0 < mass) (hnu : 0 < nu) :
    k ^ 2 / (2 * π * mass) * (2 / 3 * (q / (2 * k)) ^ 2 + 2 * nu * mass / (k * q)) = k * nu / (π * q) + q ^ 2 / (12 * π * mass) := by
  field_simp
  ring

/-- The inverse of the sum of a bare electric term q²/gc² and the static temporal kernel mass/π has the screened Coulomb form gc²/(q² + κ²), with κ² = gc²·mass/π. -/
theorem static_temporal_propagator_has_screened_form (q mass gc : ℝ) (hq : 0 < q) (hmass : 0 < mass) (hgc : 0 < gc) :
    1 / (q ^ 2 / gc ^ 2 + mass / π) = gc ^ 2 / (q ^ 2 + gc ^ 2 * mass / π) := by
  field_simp

/-- The squared Fermi velocity times the static transverse propagator 12π·mass/q², divided by the static temporal propagator π/mass, equals 12k²/q². -/
theorem ratio_of_static_transverse_to_temporal_exchange (k q mass : ℝ) (hk : 0 < k) (hq : 0 < q) (hmass : 0 < mass) :
    (k / mass) ^ 2 * (12 * π * mass / q ^ 2) / (π / mass) = 12 * k ^ 2 / q ^ 2 := by
  field_simp

/-- The decay rate q³/(12·mass·k), divided by the particle-hole scale v·q = k·q/mass, equals q²/(12k²). -/
theorem ratio_of_decay_rate_to_particle_hole_scale (k q mass : ℝ) (hk : 0 < k) (hq : 0 < q) (hmass : 0 < mass) :
    q ^ 3 / (12 * mass * k) / (k * q / mass) = q ^ 2 / (12 * k ^ 2) := by
  field_simp

end GaugePropagatorOfASpinonFermi
